import Mathlib

/-!
# Pitch walking in crossed spacer gratings and the four hole areas

Mandrel lines of width mw repeat with period Pw, one occupying 0<x<mw. Spacers of thickness tw form on both sidewalls, with Pw>mw+2tw. Removing the mandrels leaves alternating core spaces mw and gap spaces Pw−mw−2tw (pitch walking). The signed walking amplitude is (core−gap)/2. An equal-space design has mandrel width mz and spacer thickness Pw/2−mz; dm and dt are their respective errors at fixed period.

Two such gratings with the same mean space sp cross at right angles. Their spaces alternate as sp(1±ex) along x and sp(1±fy) along y, so ex and fy, both below 1, are the unsigned walking amplitudes divided by sp. With straight edges, vertical sidewalls and a size-preserving etch, overlapping spaces give rectangular holes of areas A₊₊, A₊₋, A₋₊ and A₋₋. The signs mark a wide (+) or narrow (−) side along x, then y.
-/

open Real

namespace PitchWalkingInCrossedSpacerGratings

/-- The mean of the core space and the gap space is half the mandrel period minus the spacer thickness. -/
theorem mean_space_eq_half_period_sub_spacer_thickness (Pw mw tw : ℝ) (hPw : 0 < Pw) (hmw : 0 < mw) (htw : 0 < tw) :
    (mw + (Pw - tw - (mw + tw))) / 2 = Pw / 2 - tw := by
  ring

/-- The signed walking amplitude, half the difference between the core space and the gap space, equals the mandrel width plus the spacer thickness minus half the period. -/
theorem signed_walking_amplitude_eq_mandrel_add_spacer_sub_half_period (Pw mw tw : ℝ) (hPw : 0 < Pw) (hmw : 0 < mw) (htw : 0 < tw) :
    (mw - (Pw - tw - (mw + tw))) / 2 = mw + tw - Pw / 2 := by
  ring

/-- The centre-to-centre distance of the two spacers of one mandrel is half the period plus the signed walking amplitude. -/
theorem spacer_pitch_across_core_eq_half_period_add_walking (Pw mw tw : ℝ) (hPw : 0 < Pw) (hmw : 0 < mw) (htw : 0 < tw) :
    mw + tw / 2 - (-tw) / 2 = Pw / 2 + (mw + tw - Pw / 2) := by
  ring

/-- The centre-to-centre distance of the facing spacers of neighbouring mandrels is half the period minus the signed walking amplitude. -/
theorem spacer_pitch_across_gap_eq_half_period_sub_walking (Pw mw tw : ℝ) (hPw : 0 < Pw) (hmw : 0 < mw) (htw : 0 < tw) :
    Pw - tw / 2 - (mw + tw / 2) = Pw / 2 - (mw + tw - Pw / 2) := by
  ring

/-- When the spacer thickness of an equal-space design is off by dt at fixed period, the mean space is the design mandrel width minus dt. -/
theorem mean_space_eq_design_width_sub_spacer_error (Pw mz dt : ℝ) (hPw : 0 < Pw) (hmz : 0 < mz) :
    Pw / 2 - (Pw / 2 - mz + dt) = mz - dt := by
  ring

/-- For an equal-space design at fixed period, the signed walking amplitude is the sum of the errors in mandrel width and spacer thickness. -/
theorem signed_walking_amplitude_eq_sum_of_errors (Pw mz dm dt : ℝ) (hPw : 0 < Pw) (hmz : 0 < mz) :
    mz + dm + (Pw / 2 - mz + dt) - Pw / 2 = dm + dt := by
  ring

/-- The areas of the two kinds of hole that are wide along x differ by A₊₊ − A₊₋ = 2·sp²·fy·(1 + ex). -/
theorem area_difference_of_holes_wide_along_x (sp ex fy : ℝ) (hsp : 0 < sp) (hex : 0 < ex) (hfy : 0 < fy) :
    sp ^ 2 * (1 + ex) * (1 + fy) - sp ^ 2 * (1 + ex) * (1 - fy) = 2 * sp ^ 2 * fy * (1 + ex) := by
  ring

/-- The areas of the two kinds of hole with one wide and one narrow side differ by A₊₋ − A₋₊ = 2·sp²·(ex − fy). -/
theorem area_difference_of_mixed_holes (sp ex fy : ℝ) (hsp : 0 < sp) (hex : 0 < ex) (hfy : 0 < fy) :
    sp ^ 2 * (1 + ex) * (1 - fy) - sp ^ 2 * (1 - ex) * (1 + fy) = 2 * sp ^ 2 * (ex - fy) := by
  ring

/-- The areas of the two kinds of hole that are narrow along x differ by A₋₊ − A₋₋ = 2·sp²·fy·(1 − ex). -/
theorem area_difference_of_holes_narrow_along_x (sp ex fy : ℝ) (hsp : 0 < sp) (hex : 0 < ex) (hfy : 0 < fy) :
    sp ^ 2 * (1 - ex) * (1 + fy) - sp ^ 2 * (1 - ex) * (1 - fy) = 2 * sp ^ 2 * fy * (1 - ex) := by
  ring

/-- The area of a hole with both sides wide times that of a hole with both sides narrow is A₊₊·A₋₋ = sp⁴(1 − ex²)(1 − fy²). -/
theorem area_product_of_largest_and_smallest_holes (sp ex fy : ℝ) (hsp : 0 < sp) (hex : 0 < ex) (hfy : 0 < fy) :
    sp ^ 2 * (1 + ex) * (1 + fy) * (sp ^ 2 * (1 - ex) * (1 - fy)) = sp ^ 4 * (1 - ex ^ 2) * (1 - fy ^ 2) := by
  ring

/-- The areas of the two kinds of hole with one wide and one narrow side have the product A₊₋·A₋₊ = sp⁴(1 − ex²)(1 − fy²). -/
theorem area_product_of_mixed_holes (sp ex fy : ℝ) (hsp : 0 < sp) (hex : 0 < ex) (hfy : 0 < fy) :
    sp ^ 2 * (1 + ex) * (1 - fy) * (sp ^ 2 * (1 - ex) * (1 + fy)) = sp ^ 4 * (1 - ex ^ 2) * (1 - fy ^ 2) := by
  ring

/-- When both gratings have the relative walking amplitude ex, the relative departure of the largest hole's area from sp², which is (1 + ex)² − 1, equals 2·ex + ex². -/
theorem relative_area_excess_of_largest_hole_at_equal_walking (ex : ℝ) (hex : 0 < ex) :
    (1 + ex) ^ 2 - 1 = 2 * ex + ex ^ 2 := by
  ring

end PitchWalkingInCrossedSpacerGratings
